import Mathlib

/-!
# Spill-back of electrons from a graded transfer channel

Electrons start uniformly spread in a one-dimensional channel and drift and diffuse independently in a static potential. Both ends absorb: the photodiode at s = 0 and the floating diffusion at s = 1, where s is position divided by channel length. The spill-back fraction f is the share reaching the photodiode. For a linear potential rise V, x = qV/kT is the drop in electron potential energy in units of kT, and the scaled flux of density ρ is xρ − ∂ρ/∂s.

In a three-site model, t is time, and electrons hop irreversibly from the centre to the photodiode at rate ra and to the floating diffusion at rate rb. For a general profile, pp is the probability that an electron at the centre reaches the photodiode; ga and gb are the spill-back fractions of the photodiode-side and floating-diffusion-side halves, taken as separate channels.
-/

open Real

namespace SpillBackOfElectronsFromA

/-- Per unit initial occupation of the centre, the photodiode's gain ra/(ra + rb) · (1 − exp(−(ra + rb)t)) has time derivative equal to ra times the centre's remaining occupation exp(−(ra + rb)t). -/
theorem photodiode_gain_rate_eq_hop_rate_mul_centre_occupation (t ra rb : ℝ) (ht : 0 < t) (hra : 0 < ra) (hrb : 0 < rb) :
    deriv (fun t ↦ ra / (ra + rb) * (1 - exp ((-(ra + rb)) * t))) t = ra * exp ((-(ra + rb)) * t) := by
  have hder : HasDerivAt (fun t ↦ ra / (ra + rb) * (1 - exp ((-(ra + rb)) * t))) _ t :=
    (((hasDerivAt_id' _).const_mul (-(ra + rb))).exp.const_sub 1).const_mul (ra / (ra + rb))
  rw [hder.deriv]
  field_simp

/-- For a linear profile with x > 0, the function Θ(s) = (s − (exp(xs) − 1)/(exp(x) − 1))/x satisfies the time-integrated flux law xΘ − dΘ/ds = s − f at s > 0, with f = 1/x − 1/(exp(x) − 1). -/
theorem linear_profile_solution_of_time_integrated_flux_law (x s : ℝ) (hx : 0 < x) (hs : 0 < s) (hne : exp x - 1 ≠ 0) :
    x * (s - (exp (x * s) - 1) / (exp x - 1)) / x - deriv (fun s ↦ (s - (exp (x * s) - 1) / (exp x - 1)) / x) s = s - (1 / x - 1 / (exp x - 1)) := by
  have hder : HasDerivAt (fun s ↦ (s - (exp (x * s) - 1) / (exp x - 1)) / x) _ s :=
    ((hasDerivAt_id' _).fun_sub ((((hasDerivAt_id' _).const_mul x).exp.sub_const 1).div_const (exp x - 1))).div_const x
  rw [hder.deriv]
  field_simp
  ring

/-- The mean of ga/2 and (1 + gb)/2, with weights 1 − pp and pp for the two halves of the channel, equals the three-site expression for the spill-back fraction: the photodiode's load ga/2 plus pp times the centre's load (1 − ga + gb)/2. -/
theorem weighted_mean_over_halves_eq_three_site_share (ga gb pp : ℝ) (hga : 0 < ga) (hgb : 0 < gb) (hpp : 0 < pp) :
    (1 - pp) * ga / 2 + pp * (1 + gb) / 2 = ga / 2 + pp * (1 - ga + gb) / 2 := by
  ring

end SpillBackOfElectronsFromA
